import Mathlib

/-!
# Density of vibrational modes from the power of a small oscillating force

Small forces oscillating at angular frequency w drive a uniform, harmonic elastic solid of density dens, whose long acoustic waves have frequency proportional to wave number. Damping is vanishingly weak and no waves return to the source.

In the first theorem, a plane source δ(s) cos(w·t) drives the one-dimensional wave equation for waves of speed v; t is the time and s the coordinate perpendicular to the source plane, which lies at s = 0.

In the second, f0 is the amplitude of each of three perpendicular point forces, and v is the mean sound velocity: 3/v³ is the sum over the three acoustic branches of the directional average of the inverse cubed speed. The summed mean power is π·f0²·g/(4·dens) in terms of modes and 3·f0²·w²/(8π·dens·v³) in terms of waves, where g is the number of modes per volume and per unit angular frequency.
-/

open Real

namespace DensityOfVibrationalModesFromThe

/-- The outgoing wave on the side s > 0, sin(w(t − s/v))/(2vw), has a slope in s at the source plane that gives cos(w·t), the time factor of the source, when multiplied by −2v². -/
theorem outgoing_wave_slope_matches_plane_source (t v w : ℝ) (ht : 0 < t) (hv : 0 < v) (hw : 0 < w) :
    (-2) * v ^ 2 * deriv (fun s ↦ sin (w * (t - s / v)) / (2 * v * w)) 0 = cos (w * t) := by
  have hder : HasDerivAt (fun s ↦ sin (w * (t - s / v)) / (2 * v * w)) _ 0 :=
    ((((hasDerivAt_id' _).div_const v).const_sub t).const_mul w).sin.div_const (2 * v * w)
  rw [hder.deriv]
  grind

/-- The power carried by the waves, multiplied by 4·dens/(π·f0²), equals 3w²/(2π²v³). This is the mode density g obtained by equating the two expressions for the power. -/
theorem mode_density_from_radiated_power (v w f0 dens : ℝ) (hv : 0 < v) (hw : 0 < w) (hf0 : 0 < f0) (hdens : 0 < dens) :
    4 * dens / (π * f0 ^ 2) * 3 * f0 ^ 2 * w ^ 2 / (8 * π * dens * v ^ 3) = 3 * w ^ 2 / (2 * π ^ 2 * v ^ 3) := by
  field_simp
  ring

end DensityOfVibrationalModesFromThe
